import Mathlib

/-!
# Galvanic recess of an aluminium line coupled to titanium nitride

An aluminium line dissolves in contact with inert titanium nitride under aerated solution. Both electrodes are uniform and share one potential E. Oxygen, reduced at the nitride, diffuses steadily (coefficient Ds) across a layer of thickness d; z is the distance from the nitride. Its concentration is cb outside the layer and cs at the nitride. Both reactions follow irreversible Tafel kinetics with the same potential scale b. With x = exp(E/b), oxygen is consumed at the rate k·cs per unit area, where k = Ds/(d·x) fixes the zero of E, and the anodic current density is j₀·x. Charge conservation gives x(1+x) = lam, where lam = r·j_L/j₀, r is the nitride-to-aluminium area ratio, j_L = 4F·Ds·cb/d the diffusion-limited current density and F Faraday's constant. The aluminium recedes at η = 1/(1+x) times its diffusion-limited rate, which is proportional to r.
-/

open Real

namespace GalvanicRecessOfAnAluminiumLine

/-- For the linear concentration profile running from cs at the nitride to cb at distance d, the oxygen flux towards the nitride, Ds times the concentration gradient, equals (Ds·cb/d)(1 − cs/cb). -/
theorem oxygen_flux_of_linear_profile (z d Ds cb cs : ℝ) (hz : 0 < z) (hd : 0 < d) (hDs : 0 < Ds) (hcb : 0 < cb) (hcs : 0 < cs) :
    Ds * deriv (fun z ↦ cs + (cb - cs) * z / d) z = Ds * cb / d * (1 - cs / cb) := by
  have hder : HasDerivAt (fun z ↦ cs + (cb - cs) * z / d) _ z :=
    (((hasDerivAt_id' _).const_mul (cb - cs)).div_const d).const_add cs
  rw [hder.deriv]
  field_simp

/-- At the surface concentration cs = cb·x/(1+x), the diffusive oxygen supply Ds(cb − cs)/d equals the consumption k·cs, with k = Ds/(d·x). -/
theorem surface_concentration_satisfies_oxygen_balance (d Ds cb x : ℝ) (hd : 0 < d) (hDs : 0 < Ds) (hcb : 0 < cb) (hx : 0 < x) :
    Ds * (cb - cb * x / (1 + x)) / d = Ds / (d * x) * cb * x / (1 + x) := by
  field_simp
  ring

/-- For positive lam, x = (√(1 + 4·lam) − 1)/2 solves the charge conservation equation x(1+x) = lam. -/
theorem root_satisfies_charge_conservation (lam : ℝ) (hlam : 0 < lam) :
    (√(1 + 4 * lam) - 1) / 2 * (1 + (√(1 + 4 * lam) - 1) / 2) = lam := by
  grind

/-- At x = (√(1 + 4·lam) − 1)/2, the ratio η = 1/(1+x) of the recess rate to its diffusion-limited value equals 2/(1 + √(1 + 4·lam)). -/
theorem recess_rate_ratio_closed_form (lam : ℝ) (hlam : 0 < lam) (hne : 1 + (√(1 + 4 * lam) - 1) / 2 ≠ 0) :
    1 / (1 + (√(1 + 4 * lam) - 1) / 2) = 2 / (1 + √(1 + 4 * lam)) := by
  grind

/-- With η = 2/(1 + √(1 + 4·lam)), the fractional shortfall 1 − η of the recess rate from its diffusion-limited value equals lam·η². -/
theorem shortfall_eq_lam_mul_rate_ratio_sq (lam : ℝ) (hlam : 0 < lam) :
    1 - 2 / (1 + √(1 + 4 * lam)) = lam * (2 / (1 + √(1 + 4 * lam))) ^ 2 := by
  grind

/-- The quantity lam·η = 2·lam/(1 + √(1 + 4·lam)), proportional to the recess rate when only the area ratio varies, has the local exponent d ln(lam·η)/d ln(lam) = (1 + 1/√(1 + 4·lam))/2. -/
theorem local_exponent_of_area_dependence (lam : ℝ) (hlam : 0 < lam) :
    lam * deriv (fun lam ↦ log (2 * lam / (1 + √(1 + 4 * lam)))) lam = (1 + 1 / √(1 + 4 * lam)) / 2 := by
  have hder : HasDerivAt (fun lam ↦ log (2 * lam / (1 + √(1 + 4 * lam)))) _ lam :=
    (((hasDerivAt_id' _).const_mul 2).fun_div (((((hasDerivAt_id' _).const_mul 4).const_add 1).sqrt (by positivity)).const_add 1) (by positivity)).log (by positivity)
  rw [hder.deriv]
  grind

end GalvanicRecessOfAnAluminiumLine
